import Mathlib

/-!
# Dielectric relaxation in a storage capacitor: branch charge and dispersion

The dielectric relaxation of a storage capacitor is modelled by series RC branches in parallel with a prompt capacitance. A branch has capacitance c and relaxation time tau (resistance times c). It has settled at an old voltage when, at time zero, the voltage steps by U to the constant value Vf; t is the time since the step.

For sinusoidal drive, w is the angular frequency and x the relaxation time as a variable. The branch capacitance per unit of ln x is a constant A between the relaxation times T1 and T2, and zero outside. The real part of the complex capacitance, minus the prompt capacitance and divided by A, is then ½ ln{[1 + 1/(w·T1)²]/[1 + 1/(w·T2)²]}, called the reduced capacitance here.
-/

open Real

namespace DielectricRelaxationInAStorageCapacitor

/-- The branch charge q(t) = c·Vf − c·U·exp(−t/tau) satisfies the relaxation equation tau·dq/dt + q = c·Vf at every time t > 0. -/
theorem branch_charge_satisfies_relaxation_equation (t U c tau Vf : ℝ) (ht : 0 < t) (hU : 0 < U) (hc : 0 < c) (htau : 0 < tau) (hVf : 0 < Vf) :
    tau * deriv (fun t ↦ c * Vf - c * U * exp ((-t) / tau)) t + c * Vf - c * U * exp ((-t) / tau) = c * Vf := by
  have hder : HasDerivAt (fun t ↦ c * Vf - c * U * exp ((-t) / tau)) _ t :=
    (((hasDerivAt_id' _).fun_neg.div_const tau).exp.const_mul (c * U)).const_sub (c * Vf)
  rw [hder.deriv]
  field_simp
  ring

/-- The derivative of −½ ln[1 + 1/(w·x)²] with respect to the relaxation time x is 1/[x(1 + w²x²)], the integrand of the reduced capacitance. -/
theorem antiderivative_for_real_capacitance (w x : ℝ) (hw : 0 < w) (hx : 0 < x) :
    deriv (fun x ↦ (-log (1 + 1 / (w * x) ^ 2)) / 2) x = 1 / (x * (1 + w ^ 2 * x ^ 2)) := by
  have hder : HasDerivAt (fun x ↦ (-log (1 + 1 / (w * x) ^ 2)) / 2) _ x :=
    ((((hasDerivAt_const _ 1).fun_div (((hasDerivAt_id' _).const_mul w).fun_pow 2) (by positivity)).const_add 1).log (by positivity)).fun_neg.div_const 2
  rw [hder.deriv]
  field_simp
  ring

/-- The reduced capacitance has the negative slope −w·d/dw, taken against ln w, equal to 1/[1 + (w·T1)²] − 1/[1 + (w·T2)²]. -/
theorem neg_log_frequency_slope_of_reduced_capacitance (w T1 T2 : ℝ) (hw : 0 < w) (hT1 : 0 < T1) (hT2 : 0 < T2) :
    (-w) * deriv (fun w ↦ log ((1 + 1 / (w * T1) ^ 2) / (1 + 1 / (w * T2) ^ 2)) / 2) w = 1 / (1 + (w * T1) ^ 2) - 1 / (1 + (w * T2) ^ 2) := by
  have hder : HasDerivAt (fun w ↦ log ((1 + 1 / (w * T1) ^ 2) / (1 + 1 / (w * T2) ^ 2)) / 2) _ w :=
    (((((hasDerivAt_const _ 1).fun_div (((hasDerivAt_id' _).mul_const T1).fun_pow 2) (by positivity)).const_add 1).fun_div (((hasDerivAt_const _ 1).fun_div (((hasDerivAt_id' _).mul_const T2).fun_pow 2) (by positivity)).const_add 1) (by positivity)).log (by positivity)).div_const 2
  rw [hder.deriv]
  field_simp
  ring

end DielectricRelaxationInAStorageCapacitor
